import Mathlib

/-!
# Spin-dependent recombination at dangling bonds: line width, capture and the return step

Spin-1/2 dangling bonds capture carriers, from singlet states only, out of an uncorrelated reservoir of fixed polarisation. Filled centres return unpolarised after mean time ts. Defect spins obey Bloch equations with longitudinal and transverse relaxation times t1 and t2, Rabi frequency ω₁ and detuning δ. With Γ the capture rate for unpolarised spins, the damping rates are γ₁ = 1/t1+Γ and γ₂ = 1/t2+Γ.

The thermal carrier and defect polarisations are pc and pd. With kap = Γ·t1, the undriven steady-state defect polarisation is p₀ = (pd+kap·pc)/(1+kap). The signal ε, the fractional change of the capture rate r per paramagnetic centre from its undriven value rr, is proportional to the line shape L = ss/(1+u²+ss), where ss = ω₁²/(γ₁γ₂) and u = δ/γ₂. For Nₜ centres the recombination rate is R = Nₜ/(1/r+ts). The variable y means 1/Γ in the damping theorem and ε in the recombination theorem.
-/

open Real

namespace SpinDependentRecombinationAtDanglingBonds

/-- For saturation parameter ss > 0, the line shape L at reduced detuning u = √(1 + ss) equals half of its resonant value ss/(1 + ss). -/
theorem line_shape_half_height_at_detuning_sqrt_one_add_saturation (ss : ℝ) (hss : 0 < ss) :
    ss / (1 + (√(1 + ss)) ^ 2 + ss) = ss / (2 * (1 + ss)) := by
  rw [Real.sq_sqrt (by positivity)]
  ring

/-- The derivative of the undriven defect polarisation p₀ with respect to kap, at kap = 0, is pc − pd, the carrier polarisation minus the thermal defect polarisation. -/
theorem undriven_polarisation_slope_at_zero_capture (pc pd : ℝ) (hpc : 0 < pc) (hpd : 0 < pd) :
    deriv (fun kap ↦ (pd + kap * pc) / (1 + kap)) 0 = pc - pd := by
  have hder : HasDerivAt (fun kap ↦ (pd + kap * pc) / (1 + kap)) _ 0 :=
    (((hasDerivAt_id' _).mul_const pc).const_add pd).fun_div ((hasDerivAt_id' _).const_add 1) (by positivity)
  rw [hder.deriv]
  ring

/-- As a function of y = 1/Γ, the scaled geometric mean of the damping rates, √(γ₁γ₂)/Γ = √((1 + y/t1)(1 + y/t2)), has derivative (1/t1 + 1/t2)/2 at y = 0, the limit of fast capture. -/
theorem scaled_mean_damping_slope_in_fast_capture_limit (t1 t2 : ℝ) (ht1 : 0 < t1) (ht2 : 0 < t2) :
    deriv (fun y ↦ √((1 + y / t1) * (1 + y / t2))) 0 = (1 / t1 + 1 / t2) / 2 := by
  have hder : HasDerivAt (fun y ↦ √((1 + y / t1) * (1 + y / t2))) _ 0 :=
    ((((hasDerivAt_id' _).div_const t1).const_add 1).fun_mul (((hasDerivAt_id' _).div_const t2).const_add 1)).sqrt (by positivity)
  rw [hder.deriv]
  norm_num

/-- If the drive raises the capture rate from rr to r = rr·(1 + y), with signal y > 0, the fractional change of the recombination rate R is y/(1 + r·ts). -/
theorem fractional_recombination_change_with_return_step (y rr ts : ℝ) (hy : 0 < y) (hrr : 0 < rr) (hts : 0 < ts) :
    (1 / rr + ts) / (1 / (rr * (1 + y)) + ts) - 1 = y / (1 + rr * (1 + y) * ts) := by
  field_simp
  ring

end SpinDependentRecombinationAtDanglingBonds
